import Mathlib

/-!
# Usable pixels under random resonator collisions

A feedline of a PtSi optical array carries n microwave resonators, one per pixel. Their frequencies are independent and uniform over a band of width B, whose ends are joined into a ring. A pixel is rejected when another resonance lies within a distance g above or below its own. Then p = 2g/B, with 0 < p ≤ 1/2, is the fraction of the band covered by one forbidden window.

The mean number of usable pixels is U = n(1−p)ⁿ⁻¹. For small p it is approximated by n·exp(−pn), with n treated as a real variable. The variance of the usable count is n(n−1)P₂ + U − U², where

P₂ = (1−2p)ⁿ⁻¹ + (2/(n−1))·[(1−3p/2)ⁿ⁻¹ − (1−2p)ⁿ⁻¹]

is the probability that two chosen pixels are both usable. These formulas are taken as given in the calculus and algebra steps below.
-/

open Real

namespace UsablePixelsUnderRandomResonatorCollisions

/-- For positive n and p, the derivative of the approximate mean number of usable pixels, n·exp(−pn), with respect to the resonator count n is (1 − pn)·exp(−pn). -/
theorem deriv_approx_mean_usable_pixels (n p : ℝ) (hn : 0 < n) (hp : 0 < p) :
    deriv (fun n ↦ n * exp ((-p) * n)) n = (1 - p * n) * exp ((-p) * n) := by
  have hder : HasDerivAt (fun n ↦ n * exp ((-p) * n)) _ n :=
    (hasDerivAt_id' _).fun_mul ((hasDerivAt_id' _).const_mul (-p)).exp
  rw [hder.deriv]
  ring

/-- For two resonators, the expression 2P₂ + U − U² for the variance of the usable count, written out with P₂ = (1 − 2p) + 2[(1 − 3p/2) − (1 − 2p)] and U = 2(1 − p), equals 4p(1 − p). -/
theorem variance_formula_for_two_resonators (p : ℝ) (hp : 0 < p) :
    2 * (1 - 2 * p) + 4 * (1 - 3 * p / 2 - (1 - 2 * p)) + 2 * (1 - p) - 4 * (1 - p) ^ 2 = 4 * p * (1 - p) := by
  ring

end UsablePixelsUnderRandomResonatorCollisions
